import Mathlib

/-!
# Capillary pull-in of two resist lines: tip slope, axial load and load parameter

Two long, equal resist lines of height Hs and bending stiffness Ds stand a gap Ss apart. Liquid of surface tension gs and contact angle th fills the gap. Each line is a clamped, small-slope Euler–Bernoulli cantilever, and they bend symmetrically. Forces are per unit length. Uniform suction p and a tip force f toward the gap produce tip deflection dtip and tip slope stip; the cantilever formulas for these are premises.

The load parameter is lamS = 2·gs·cos(th)·Hs⁴/(Ds·Ss²). Further, ep = Ss/Hs, t = tan(th), and u = dtip/Ss. With wall tilt and the contact-line force gs·sin(th) included, and axial load and edge moment neglected, equilibrium at load parameter λ and tip slope phs requires

u = λ(cos phs + t·sin phs)/(8(1 − 2u)) + λ·ep·t/6.

The load parameter lam enters the formula for phs; lamx is the value of λ obtained from this relation with phs held fixed.
-/

open Real

namespace CapillaryPullInOfTwoResist

/-- For a cantilever under uniform suction and a tip force, the tip slope equals 4·dtip/(3·Hs) + f·Hs²/(18·Ds), an expression in which the suction no longer appears. -/
theorem tip_slope_from_tip_deflection_and_tip_force (Hs Ds p f dtip stip : ℝ) (hHs : 0 < Hs) (hDs : 0 < Ds) (hp : 0 < p) (hf : 0 < f)
    (edtip : dtip = p * Hs ^ 4 / (8 * Ds) + f * Hs ^ 3 / (3 * Ds))
    (estip : stip = p * Hs ^ 3 / (6 * Ds) + f * Hs ^ 2 / (2 * Ds)) :
    stip = 4 * dtip / (3 * Hs) + f * Hs ^ 2 / (18 * Ds) := by
  subst estip edtip
  field_simp
  ring

/-- The pull of the meniscus along the wall, gs·cos(th), made dimensionless by the factor Hs²/Ds, equals half the load parameter times the square of the gap-to-height ratio. -/
theorem axial_load_eq_half_load_parameter_mul_gap_ratio_sq (Hs Ds gs Ss th lamS : ℝ) (hHs : 0 < Hs) (hDs : 0 < Ds) (hgs : 0 < gs) (hSs : 0 < Ss)
    (hth : 0 < th) (elamS : lamS = 2 * gs * cos th * Hs ^ 4 / (Ds * Ss ^ 2)) :
    gs * cos th * Hs ^ 2 / Ds = lamS * (Ss / Hs) ^ 2 / 2 := by
  subst elamS
  field_simp

/-- At the tip slope phs = 4·ep·u/3 + lam·ep²·t/36, for any positive lam, the value lamx = 8u(1 − 2u)/(cos phs + t·sin phs + 4·ep·t·(1 − 2u)/3) satisfies the deflection relation u = lamx·(cos phs + t·sin phs)/(8(1 − 2u)) + lamx·ep·t/6, provided both denominators are nonzero. -/
theorem rearranged_load_parameter_satisfies_deflection_relation (lam ep t u phs lamx : ℝ) (hlam : 0 < lam) (hep : 0 < ep) (ht : 0 < t) (hu : 0 < u)
    (hne : cos phs + t * sin phs + 4 * ep * t * (1 - 2 * u) / 3 ≠ 0)
    (hne1 : 8 * (1 - 2 * u) ≠ 0) (ephs : phs = 4 * ep * u / 3 + lam * ep ^ 2 * t / 36)
    (elamx : lamx = 8 * u * (1 - 2 * u) / (cos phs + t * sin phs + 4 * ep * t * (1 - 2 * u) / 3)) :
    lamx * (cos phs + t * sin phs) / (8 * (1 - 2 * u)) + lamx * ep * t / 6 = u := by
  subst elamx ephs
  grind

end CapillaryPullInOfTwoResist
